import Mathlib

/-!
# Germanium pile-up at a moving oxide interface

A thick Si–Ge alloy is oxidized. The oxide interface recedes into the alloy at constant speed v, the oxide takes up no Ge, and Si and Ge interdiffuse with constant coefficient D. Ge fractions are divided by the bulk fraction.

z is the distance from the moving interface into the alloy times v/D, and tau is the time times v²/D. The profile 1 + (1 + tau − z)·exp(−z) is the scaled Ge fraction for an alloy that starts with the profile 1 + (1 − z)·exp(−z).

For an alloy that starts uniform, p is the Laplace variable belonging to tau, and lam = (1 + √(1 + 4p))/2 is the decay constant in z of the transformed deviation from the bulk. The Laplace transform of the tau-derivative of the scaled Ge fraction at the interface is then lam/p.
-/

open Real

namespace GermaniumPileUpAtAMoving

/-- For the profile 1 + (1 + tau − z)·exp(−z), the z-derivative and the scaled Ge fraction add up to zero at the interface. This is the condition that no Ge enters the oxide. -/
theorem ge_flux_zero_at_interface (tau : ℝ) (htau : 0 < tau) :
    deriv (fun z ↦ 1 + (1 + tau - z) * exp (-z)) 0 + (1 + (1 + tau - 0) * exp (-0)) = 0 := by
  have hder : HasDerivAt (fun z ↦ 1 + (1 + tau - z) * exp (-z)) _ 0 :=
    (((hasDerivAt_id' _).const_sub (1 + tau)).fun_mul (hasDerivAt_id' _).fun_neg.exp).const_add 1
  rw [hder.deriv]
  simp
  ring

/-- At the interface, the profile 1 + (1 + tau − z)·exp(−z) has the value 2 + tau. -/
theorem interface_ge_fraction_eq_two_add_tau (tau : ℝ) (htau : 0 < tau) :
    1 + (1 + tau - 0) * exp (-0) = 2 + tau := by
  simp
  ring

/-- For the alloy that starts uniform, the transformed growth rate lam/p of the scaled Ge fraction at the interface is the sum of 1/(2p), 1/(2p·√(1 + 4p)) and 2/√(1 + 4p). -/
theorem transformed_interface_growth_rate_decomposition (p lam : ℝ) (hp : 0 < p) (elam : lam = (1 + √(1 + 4 * p)) / 2) :
    lam / p = 1 / (2 * p) + 1 / (2 * p * √(1 + 4 * p)) + 2 / √(1 + 4 * p) := by
  subst elam
  grind

end GermaniumPileUpAtAMoving
